import Mathlib

/-!
# Light extraction from a thin-film AlGaInP chip with unequal upward and downward photon fluxes

A wide AlGaInP slab in silicone has a textured top face and a mirror below. A thin active layer emits equally upward and downward. Within each hemisphere the light is spread evenly over all directions, but the upward and downward fluxes may differ. The photon balance uses the same mean of the two fluxes at both faces.

p is the probability that a photon hitting the texture escapes, a the absorption coefficient times the slab thickness, and r the probability of loss per hit on the mirror. q = 4a + r combines the unwanted losses. x is the height of the active layer above the mirror divided by the thickness. The factor w multiplies p, a and r together. e0s is the extraction efficiency for equal fluxes, and ds its first relative correction at w = 1.
-/

open Real

namespace LightExtractionFromAThinFilm

/-- The extraction efficiency from the photon balance with unequal fluxes, taken as a function of the common loss factor w, has the derivative e0s · ds at w = 0. -/
theorem deriv_efficiency_at_zero_loss_scale (p a r ds e0s : ℝ) (hp : 0 < p) (ha : 0 < a) (hr : 0 < r)
    (hne : p / (1 - 0 * p / 2) + 4 * a + r / (1 - 0 * r / 2) ≠ 0) (hne1 : 1 - 0 * p / 2 ≠ 0)
    (hne2 : 1 - 0 * r / 2 ≠ 0) (eds : ds = (p * (4 * a + r) - r ^ 2) / (2 * (p + 4 * a + r)))
    (ee0s : e0s = p / (p + 4 * a + r)) :
    deriv (fun w ↦ p / (1 - w * p / 2) / (p / (1 - w * p / 2) + 4 * a + r / (1 - w * r / 2))) 0 = e0s * ds := by
  subst ee0s eds
  have hder : HasDerivAt (fun w ↦ p / (1 - w * p / 2) / (p / (1 - w * p / 2) + 4 * a + r / (1 - w * r / 2))) _ 0 :=
    ((hasDerivAt_const _ p).fun_div ((((hasDerivAt_id' _).mul_const p).div_const 2).const_sub 1) (by positivity)).fun_div ((((hasDerivAt_const _ p).fun_div ((((hasDerivAt_id' _).mul_const p).div_const 2).const_sub 1) (by positivity)).add_const (4 * a)).fun_add ((hasDerivAt_const _ r).fun_div ((((hasDerivAt_id' _).mul_const r).div_const 2).const_sub 1) (by positivity))) (by positivity)
  rw [hder.deriv]
  grind

/-- The fraction of emitted photons that reach the texture for a first time has the derivative −(4a + r)/2 with respect to w at w = 0. The height x of the active layer does not enter this value. -/
theorem deriv_first_arrival_fraction_at_zero_loss_scale (a r x : ℝ) (ha : 0 < a) (hr : 0 < r) (hx : 0 < x) :
    deriv (fun w ↦ (exp ((-2) * w * a * (1 - x)) + (1 - w * r) * exp ((-2) * w * a * (1 + x))) / 2) 0 = (-(4 * a + r)) / 2 := by
  have hder : HasDerivAt (fun w ↦ (exp ((-2) * w * a * (1 - x)) + (1 - w * r) * exp ((-2) * w * a * (1 + x))) / 2) _ 0 :=
    (((((hasDerivAt_id' _).const_mul (-2)).mul_const a).mul_const (1 - x)).exp.fun_add ((((hasDerivAt_id' _).mul_const r).const_sub 1).fun_mul ((((hasDerivAt_id' _).const_mul (-2)).mul_const a).mul_const (1 + x)).exp)).div_const 2
  rw [hder.deriv]
  simp
  ring

/-- With q and r held fixed, the derivative of the relative efficiency correction (pq − r²)/(2(p + q)) with respect to the escape probability p is (q² + r²)/(2(p + q)²). -/
theorem deriv_relative_correction_wrt_escape_probability (p r q : ℝ) (hp : 0 < p) (hr : 0 < r) (hq : 0 < q) :
    deriv (fun p ↦ (p * q - r ^ 2) / (2 * (p + q))) p = (q ^ 2 + r ^ 2) / (2 * (p + q) ^ 2) := by
  have hder : HasDerivAt (fun p ↦ (p * q - r ^ 2) / (2 * (p + q))) _ p :=
    (((hasDerivAt_id' _).mul_const q).sub_const (r ^ 2)).fun_div (((hasDerivAt_id' _).add_const q).const_mul 2) (by positivity)
  rw [hder.deriv]
  field_simp
  ring

end LightExtractionFromAThinFilm
